import Mathlib

/-!
# Dendrite arm coarsening: capillary concentration difference and the leading latent-heat term

In a freezing alloy, thin dendrite arms dissolve by solute diffusion from thick ones. Local equilibrium gives the liquid beside a cylindrical arm of radius r the concentration (Tms − Ts − Gs/r)/ms. Here Ts is the temperature, Tms the pure solvent's melting point, Gs the Gibbs–Thomson coefficient and ms the magnitude of the liquidus slope; rs and Rs are the thin and thick radii.

Assume Scheil solidification with constant heat extraction. When latent heat makes up all the heat removed, the cubed arm spacing is Φ_L times its value for a constant cooling rate at equal freezing time. Here Φ_L = S(y/2)·S((ps+1)y/2)/S(ps·y/2), with S(z) = (sinh z)/z and ln S(z) = z²/6 + O(z⁴). The symbol y is ln(C_E/C₀), with C_E and C₀ the eutectic and alloy concentrations, and ps = 1/(1−k), with k the partition coefficient.
-/

open Real

namespace DendriteArmCoarseningCapillaryConcentrationDifference

/-- At the same temperature, the equilibrium liquid concentration at an arm of radius Rs minus that at an arm of radius rs equals (Gs/ms)(1/rs − 1/Rs). -/
theorem concentration_difference_between_thick_and_thin_arm (rs Rs Gs ms Ts Tms : ℝ) (hrs : 0 < rs) (hRs : 0 < Rs) (hGs : 0 < Gs) (hms : 0 < ms)
    (hTs : 0 < Ts) (hTms : 0 < Tms) :
    (Tms - Ts - Gs / Rs) / ms - (Tms - Ts - Gs / rs) / ms = Gs / ms * (1 / rs - 1 / Rs) := by
  ring

/-- The leading terms z²/6 of the three logarithms in ln Φ_L, added for z = y/2 and z = (ps+1)y/2 and subtracted for z = ps·y/2, combine to (ps+1)y²/12. -/
theorem quadratic_terms_of_log_latent_heat_factor (y ps : ℝ) (hy : 0 < y) (hps : 0 < ps) :
    ((y / 2) ^ 2 + ((ps + 1) * y / 2) ^ 2 - (ps * y / 2) ^ 2) / 6 = (ps + 1) * y ^ 2 / 12 := by
  ring

end DendriteArmCoarseningCapillaryConcentrationDifference
